import Mathlib

/-!
# Surface donors and the electron gas beneath a polar barrier on GaN

A polar barrier of thickness d and permittivity eps lies on gallium nitride. Donor states at its surface supply an electron gas at the lower interface. The polarisation charge per area is −sig at the surface and +sig at the interface. The elementary charge is q > 0, and n is the number of electrons per area transferred from the surface to the interface. The donor level lies ED below the barrier conduction band, and DE is the conduction-band step down to GaN. The critical thickness is dc = eps·(ED − DE)/(q·sig). For d > dc and a dense donor level, the model without Fermi and confinement energy gives the gas density per area ns = (sig/q)·(1 − dc/d). ND is the number of donor states per area. Two samples have thicknesses da, db and gas densities na, nb.
-/

open Real

namespace SurfaceDonorsAndTheElectronGas

/-- The potentials of two uniform sheets, with charge −(sig − q·n) per area at the surface and +(sig − q·n) at the interface, add up to a potential energy of an electron that is higher at the surface than at the interface by q·(sig − q·n)·d/eps. -/
theorem band_drop_from_two_sheet_potentials (d n sig eps q : ℝ) (hd : 0 < d) (hn : 0 < n) (hsig : 0 < sig) (heps : 0 < eps)
    (hq : 0 < q) :
    (-q) * (((sig - q * n) * |0| - (sig - q * n) * |0 - d|) / (2 * eps) - ((sig - q * n) * |d| - (sig - q * n) * |d - d|) / (2 * eps)) = q * (sig - q * n) * d / eps := by
  grind

/-- At the density ns, the drop of the conduction band across the barrier equals the donor depth minus the conduction-band step, whatever the barrier thickness. -/
theorem band_drop_at_gas_density_eq_donor_depth_sub_band_step (d sig eps q ED DE dc ns : ℝ) (hd : 0 < d) (hsig : 0 < sig) (heps : 0 < eps) (hq : 0 < q)
    (hED : 0 < ED) (hDE : 0 < DE) (edc : dc = eps * (ED - DE) / (q * sig))
    (ens : ns = sig / q * (1 - dc / d)) :
    q * (sig - q * ns) * d / eps = ED - DE := by
  subst ens edc
  field_simp
  ring

/-- The derivative of the density formula with respect to the barrier thickness, taken at the critical thickness, is sig/(q·dc). -/
theorem density_slope_at_critical_thickness (sig eps q ED DE dc : ℝ) (hsig : 0 < sig) (heps : 0 < eps) (hq : 0 < q) (hED : 0 < ED)
    (hDE : 0 < DE) (hne : dc ≠ 0) (hne1 : q * dc ≠ 0)
    (edc : dc = eps * (ED - DE) / (q * sig)) :
    deriv (fun d ↦ sig / q * (1 - eps * (ED - DE) / (q * sig) / d)) dc = sig / (q * dc) := by
  subst edc
  have hder : HasDerivAt (fun d ↦ sig / q * (1 - eps * (ED - DE) / (q * sig) / d)) _ (eps * (ED - DE) / (q * sig)) :=
    (((hasDerivAt_const _ (eps * (ED - DE) / (q * sig))).fun_div (hasDerivAt_id' _) (by positivity)).const_sub 1).const_mul (sig / q)
  rw [hder.deriv]
  field_simp
  ring

/-- At fixed barrier thickness, the derivative of the density formula with respect to the donor depth ED is −eps/(q²·d). -/
theorem density_derivative_wrt_donor_depth (d sig eps q ED DE : ℝ) (hd : 0 < d) (hsig : 0 < sig) (heps : 0 < eps) (hq : 0 < q)
    (hED : 0 < ED) (hDE : 0 < DE) :
    deriv (fun ED ↦ sig / q * (1 - eps * (ED - DE) / (q * sig) / d)) ED = (-eps) / (q ^ 2 * d) := by
  have hder : HasDerivAt (fun ED ↦ sig / q * (1 - eps * (ED - DE) / (q * sig) / d)) _ ED :=
    ((((((hasDerivAt_id' _).sub_const DE).const_mul eps).div_const (q * sig)).div_const d).const_sub 1).const_mul (sig / q)
  rw [hder.deriv]
  field_simp

/-- At the barrier thickness dc/(1 − q·ND/sig), the density formula gives exactly the number ND of donor states per area. -/
theorem density_eq_donor_number_at_exhaustion_thickness (sig eps q ED DE ND dc : ℝ) (hsig : 0 < sig) (heps : 0 < eps) (hq : 0 < q) (hED : 0 < ED)
    (hDE : 0 < DE) (hND : 0 < ND) (hne : dc / (1 - q * ND / sig) ≠ 0)
    (hne1 : 1 - q * ND / sig ≠ 0) (edc : dc = eps * (ED - DE) / (q * sig)) :
    sig / q * (1 - eps * (ED - DE) / (q * sig) / (dc / (1 - q * ND / sig))) = ND := by
  subst edc
  grind

/-- For two samples of different thickness whose densities follow the density formula, the difference of the products of density and thickness, divided by the difference of the thicknesses, equals sig/q. -/
theorem polarisation_charge_from_two_samples (sig eps q ED DE da db na nb : ℝ) (hsig : 0 < sig) (heps : 0 < eps) (hq : 0 < q)
    (hED : 0 < ED) (hDE : 0 < DE) (hda : 0 < da) (hdb : 0 < db) (hne : db - da ≠ 0)
    (ena : na = sig / q * (1 - eps * (ED - DE) / (q * sig) / da))
    (enb : nb = sig / q * (1 - eps * (ED - DE) / (q * sig) / db)) :
    (nb * db - na * da) / (db - da) = sig / q := by
  subst enb ena
  field_simp
  ring

end SurfaceDonorsAndTheElectronGas
